import Mathlib

/-!
# In-plane stresses of an equibiaxially strained (110) cubic grain

A cubic grain, such as aluminium, lies in a film with normal [110] and a traction-free top surface. The substrate imposes the same strain ee in every in-plane direction, without in-plane shear. Stress and strain are uniform, elasticity is linear, and tension is positive. The cubic elastic constants are c11, c12 and c44.

With D = c11 + c12 + 2·c44, Hooke's law and the free surface give the in-plane normal stresses, fp along [001] and fq along [1 −1 0]:

fp = ee·(c11 + 2·c12)·(c11 − c12 + 2·c44)/D,
fq = 4·ee·c44·(c11 + 2·c12)/D.

The theorems take these expressions as given and assume that c11, c12 and ee are positive. The first also assumes c44 > 0. The other two insert the isotropic value c44 = (c11 − c12)/2, with D ≠ 0.
-/

open Real

namespace InPlaneStressesOfAnEquibiaxially

/-- The stress along [1 −1 0] minus the stress along [001] equals (c11 + 2·c12)·ee·(2·c44 − c11 + c12)/(c11 + c12 + 2·c44). -/
theorem in_plane_stress_difference (c11 c12 c44 ee fp fq : ℝ) (hc11 : 0 < c11) (hc12 : 0 < c12) (hc44 : 0 < c44)
    (hee : 0 < ee)
    (efp : fp = ee * (c11 + 2 * c12) * (c11 - c12 + 2 * c44) / (c11 + c12 + 2 * c44))
    (efq : fq = 4 * ee * c44 * (c11 + 2 * c12) / (c11 + c12 + 2 * c44)) :
    fq - fp = (c11 + 2 * c12) * ee * (2 * c44 - c11 + c12) / (c11 + c12 + 2 * c44) := by
  subst efq efp
  ring

/-- For the isotropic value c44 = (c11 − c12)/2, the expression for the stress along [001] reduces to ee·(c11 − c12)·(c11 + 2·c12)/c11. -/
theorem isotropic_stress_along_001 (c11 c12 ee : ℝ) (hc11 : 0 < c11) (hc12 : 0 < c12) (hee : 0 < ee)
    (hne : c11 + c12 + 2 * ((c11 - c12) / 2) ≠ 0) :
    ee * (c11 + 2 * c12) * (c11 - c12 + 2 * ((c11 - c12) / 2)) / (c11 + c12 + 2 * ((c11 - c12) / 2)) = ee * (c11 - c12) * (c11 + 2 * c12) / c11 := by
  ring

/-- For the isotropic value c44 = (c11 − c12)/2, the expression for the stress along [1 −1 0] reduces to ee·(c11 − c12)·(c11 + 2·c12)/c11. -/
theorem isotropic_stress_along_1_minus1_0 (c11 c12 ee : ℝ) (hc11 : 0 < c11) (hc12 : 0 < c12) (hee : 0 < ee)
    (hne : c11 + c12 + 2 * ((c11 - c12) / 2) ≠ 0) :
    4 * ee * ((c11 - c12) / 2) * (c11 + 2 * c12) / (c11 + c12 + 2 * ((c11 - c12) / 2)) = ee * (c11 - c12) * (c11 + 2 * c12) / c11 := by
  ring

end InPlaneStressesOfAnEquibiaxially
